import Mathlib

/-!
# Temperature and voltage in a heater cell and a metal constriction

A steady current Ic spreads radially from a hemisphere of radius a; r is the distance from its centre. Thermoelectric effects are neglected.

Cell: a half-space of constant resistivity rho and thermal conductivity kappa surrounds a heater held at the far-away temperature. Vh is the voltage across the half-space, bi = h·a/kappa with h the interface heat conductance per area, and rp the radius of peak temperature. For perfect thermal contact (bi → ∞), thi is the temperature rise, −Bc its 1/r² coefficient, and ph the potential, Vh/2 at the heater and −Vh/2 far away.

Constriction: two equal metal shells of inner radius a and thickness d are joined at their inner surfaces. In a shell, kappa is constant, Tw is the temperature at r, Tm its peak value (at r = a), xr the angle in Tw = Tm·cos(xr), and L·Tw/kappa the resistivity, with L the Wiedemann–Franz constant.
-/

open Real

namespace TemperatureAndVoltageInAHeater

/-- At r = rp, the slopes of the 1/r and 1/r² terms of the cell's temperature field are equal in size and cancel. -/
theorem temperature_slopes_cancel_at_peak_radius (a rho kappa Ic bi rp : ℝ) (ha : 0 < a) (hrho : 0 < rho) (hkappa : 0 < kappa)
    (hIc : 0 < Ic) (hbi : 0 < bi) (erp : rp = 2 * a * (1 + bi) / (2 + bi)) :
    rho * Ic ^ 2 / (8 * π ^ 2 * kappa) / a * (2 + bi) / (1 + bi) / rp ^ 2 = 2 * (rho * Ic ^ 2 / (8 * π ^ 2 * kappa)) / rp ^ 3 := by
  subst erp
  field_simp

/-- The cell's temperature rise at rp equals Vh²/(8·rho·kappa) times ((2 + bi)/(1 + bi))². -/
theorem peak_temperature_rise_from_voltage (a rho kappa Ic bi Vh rp : ℝ) (ha : 0 < a) (hrho : 0 < rho) (hkappa : 0 < kappa)
    (hIc : 0 < Ic) (hbi : 0 < bi) (eVh : Vh = rho * Ic / (2 * π * a))
    (erp : rp = 2 * a * (1 + bi) / (2 + bi)) :
    rho * Ic ^ 2 / (8 * π ^ 2 * kappa) / a * (2 + bi) / (1 + bi) / rp - rho * Ic ^ 2 / (8 * π ^ 2 * kappa) / rp ^ 2 = Vh ^ 2 / (8 * rho * kappa) * ((2 + bi) / (1 + bi)) ^ 2 := by
  subst erp eVh
  field_simp
  ring

/-- For a heater in perfect thermal contact, rho·kappa times the temperature rise at radius r equals Vh²/8 − ph²/2. -/
theorem temperature_potential_relation_isothermal_heater (r a rho kappa Ic Vh ph Bc thi : ℝ) (hr : 0 < r) (ha : 0 < a) (hrho : 0 < rho)
    (hkappa : 0 < kappa) (hIc : 0 < Ic) (eVh : Vh = rho * Ic / (2 * π * a))
    (eph : ph = Vh * (a / r - 1 / 2)) (eBc : Bc = rho * Ic ^ 2 / (8 * π ^ 2 * kappa))
    (ethi : thi = Bc / (a * r) - Bc / r ^ 2) :
    rho * kappa * thi = Vh ^ 2 / 8 - ph ^ 2 / 2 := by
  subst ethi eBc eph eVh
  field_simp
  ring

/-- In a shell of the constriction, the derivative of √L·Tm·sin(xr) with respect to r equals the local resistivity times the current density. -/
theorem deriv_shell_voltage_eq_resistivity_mul_current_density (r a kappa Ic L Tm xr Tw : ℝ) (hr : 0 < r) (ha : 0 < a) (hkappa : 0 < kappa)
    (hIc : 0 < Ic) (hL : 0 < L) (hTm : 0 < Tm)
    (exr : xr = √L * Ic / (2 * π * kappa) * (1 / a - 1 / r)) (eTw : Tw = Tm * cos xr) :
    deriv (fun r ↦ √L * Tm * sin (√L * Ic / (2 * π * kappa) * (1 / a - 1 / r))) r = L * Tw / kappa * Ic / (2 * π * r ^ 2) := by
  subst eTw exr
  have hder : HasDerivAt (fun r ↦ √L * Tm * sin (√L * Ic / (2 * π * kappa) * (1 / a - 1 / r))) _ r :=
    ((((hasDerivAt_const _ 1).fun_div (hasDerivAt_id' _) (by positivity)).const_sub (1 / a)).const_mul (√L * Ic / (2 * π * kappa))).sin.const_mul (√L * Tm)
  rw [hder.deriv]
  field_simp
  rw [Real.sq_sqrt (by positivity)]
  ring

/-- For a shell of inner radius a and thickness d, the reciprocal of 1/a − 1/(a + d) is the length a + a²/d. -/
theorem inv_difference_of_inverse_shell_radii (a d : ℝ) (ha : 0 < a) (hd : 0 < d) (hne : 1 / a - 1 / (a + d) ≠ 0) :
    1 / (1 / a - 1 / (a + d)) = a + a ^ 2 / d := by
  grind

end TemperatureAndVoltageInAHeater
